import Mathlib

/-!
# Copper trapping in phosphorus-doped layers: two logarithmic sensitivities

Two wafers carry phosphorus-doped layers with electron densities n = n_s·exp(−x/L_E) and n = n_s·exp(−x²/L_G²) at depth x. In equilibrium with a common bulk copper concentration C, the trapped copper concentration is taken as C·k_s·(n/n_s)^p. Integrating to infinite depth gives the trapped amounts per area, Q_E and Q_G. Eliminating p gives the surface enhancement k_s = 4·Q_G²·L_E/(π·C·Q_E·L_G²).

In the first theorem, a is Q_G, b is Q_E, f is L_E, g is L_G and w is C.

In the second theorem, w is the thickness of the undoped bulk and a is the exponential layer's capacity Q_E/C, the bulk thickness that would hold as much copper as the layer traps. Neglecting untrapped copper within the layer, the share of copper in the bulk is w/(w + a).

All variables in the theorems are positive.
-/

open Real

namespace CopperTrappingInPhosphorusDopedLayers

/-- With the copper amounts Q_E, Q_G and the lengths L_E, L_G held fixed, the inferred surface enhancement k_s has logarithmic sensitivity −1 to the bulk copper concentration: C·∂(ln k_s)/∂C = −1. -/
theorem surface_enhancement_log_sensitivity_to_bulk_copper_eq_neg_one (a b f g w : ℝ) (ha : 0 < a) (hb : 0 < b) (hf : 0 < f) (hg : 0 < g) (hw : 0 < w) :
    w * deriv (fun w ↦ log (4 * a ^ 2 * f / (π * w * b * g ^ 2))) w = -1 := by
  have hder : HasDerivAt (fun w ↦ log (4 * a ^ 2 * f / (π * w * b * g ^ 2))) _ w :=
    ((hasDerivAt_const _ (4 * a ^ 2 * f)).fun_div ((((hasDerivAt_id' _).const_mul π).mul_const b).mul_const (g ^ 2)) (by positivity)).log (by positivity)
  rw [hder.deriv]
  field_simp
  ring

/-- At fixed bulk thickness w, the capacity a times the derivative of the bulk share w/(w + a) with respect to a equals minus the product of that share and its complement, 1 − w/(w + a). -/
theorem bulk_share_sensitivity_to_layer_capacity (a w : ℝ) (ha : 0 < a) (hw : 0 < w) :
    a * deriv (fun a ↦ w / (w + a)) a = (-(w / (w + a))) * (1 - w / (w + a)) := by
  have hder : HasDerivAt (fun a ↦ w / (w + a)) _ a :=
    (hasDerivAt_const _ w).fun_div ((hasDerivAt_id' _).const_add w) (by positivity)
  rw [hder.deriv]
  field_simp
  ring

end CopperTrappingInPhosphorusDopedLayers
